import Mathlib

/-!
# Counting statistics of the ballistic ratio in a transistor simulation

A Monte Carlo simulation of a field-effect transistor injects carriers at the top of the source barrier. Each carrier either returns across the barrier or is absorbed by the drain, and the fates are independent.

In the first two theorems, r is the probability of return, the same for every carrier. In the second, s is the observed fraction of returned carriers. The ballistic ratio, the current divided by the ballistic current at the same carrier density at the barrier, is (1 − r)/(1 + r), and its estimate from the count is (1 − s)/(1 + s). This form assumes one mean speed for both directions and no injection from the drain across the barrier.

In the third theorem, r and s are instead the return probabilities of two carriers, each starting in a fixed state.
-/

open Real

namespace CountingStatisticsOfTheBallisticRatio

/-- For a variable that is 1 if the carrier returns and 0 if it does not, the squared deviations from the mean r, weighted with the probabilities of the two outcomes, add up to r(1 − r). -/
theorem return_indicator_variance (r : ℝ) (hr : 0 < r) :
    (1 - r) * r ^ 2 + r * (1 - r) ^ 2 = r * (1 - r) := by
  ring

/-- The estimated ballistic ratio minus the true one equals −2 times the deviation s − r of the observed return fraction, divided by (1 + r)(1 + s). -/
theorem ballistic_ratio_error_from_return_fraction_error (r s : ℝ) (hr : 0 < r) (hs : 0 < s) :
    (1 - s) / (1 + s) - (1 - r) / (1 + r) = (-2) * (s - r) / ((1 + r) * (1 + s)) := by
  field_simp
  ring

/-- The return variances of two carriers with probabilities r and s add up to the binomial variance for two carriers at the mean probability (r + s)/2, minus the squared deviations of r and s from that mean. -/
theorem two_carrier_variance_eq_binomial_sub_sq_deviations (r s : ℝ) (hr : 0 < r) (hs : 0 < s) :
    r * (1 - r) + s * (1 - s) = 2 * ((r + s) / 2) * (1 - (r + s) / 2) - (r - (r + s) / 2) ^ 2 - (s - (r + s) / 2) ^ 2 := by
  ring

end CountingStatisticsOfTheBallisticRatio
